import Mathlib

/-!
# Switching activity and power of a static logic gate

A static gate receives independent, identically distributed input vectors; glitches are ignored. If its output is 1 with probability q, its activity (mean rising output transitions per cycle) is q(1 − q).

The gate is modelled as a capacitance Cs switched between 0 and the voltage Vs at clock frequency fs, with activity As and constant leakage current Is. Its mean power is the switching power As·Cs·Vs²·fs plus the leakage power Is·Vs. These are equal at the crossover frequency f₀ = Is/(As·Cs·Vs).

A three-input majority gate outputs 1 when at least two inputs are 1. For mutually independent inputs, each 1 with probability d, its output probability is 3d²(1 − d) + d³ and its activity is d²(1 − d)²(3 − 2d)(1 + 2d). The input bias is x = d − 1/2. The theorems are algebraic identities for these expressions.
-/

open Real

namespace SwitchingActivityAndPowerOfA

/-- For a positive output probability q, the activity q(1 − q) equals 1/4 minus the square of the deviation of q from 1/2. -/
theorem activity_eq_quarter_sub_squared_output_bias (q : ℝ) (hq : 0 < q) :
    q * (1 - q) = 1 / 4 - (q - 1 / 2) ^ 2 := by
  ring

/-- The switching power multiplied by 1 + f₀/fs, with f₀ = Is/(As·Cs·Vs), equals the sum of the switching and leakage powers. -/
theorem power_eq_switching_power_times_correction (Cs Vs fs Is As : ℝ) (hCs : 0 < Cs) (hVs : 0 < Vs) (hfs : 0 < fs) (hIs : 0 < Is)
    (hAs : 0 < As) :
    As * Cs * Vs ^ 2 * fs * (1 + Is / (As * Cs * Vs) / fs) = As * Cs * Vs ^ 2 * fs + Is * Vs := by
  field_simp

/-- The leakage power multiplied by 1 + fs/f₀, with f₀ = Is/(As·Cs·Vs), equals the sum of the switching and leakage powers. -/
theorem power_eq_leakage_power_times_correction (Cs Vs fs Is As : ℝ) (hCs : 0 < Cs) (hVs : 0 < Vs) (hfs : 0 < fs) (hIs : 0 < Is)
    (hAs : 0 < As) :
    Is * Vs * (1 + fs / (Is / (As * Cs * Vs))) = As * Cs * Vs ^ 2 * fs + Is * Vs := by
  field_simp
  ring

/-- The expression for the activity of the three-input majority gate is unchanged when the positive input probability d is replaced by 1 − d. -/
theorem majority_activity_symmetric_under_input_complement (d : ℝ) (hd : 0 < d) :
    (1 - d) ^ 2 * (1 - (1 - d)) ^ 2 * (3 - 2 * (1 - d)) * (1 + 2 * (1 - d)) = d ^ 2 * (1 - d) ^ 2 * (3 - 2 * d) * (1 + 2 * d) := by
  ring

/-- At input probability 1/2 + x, the output probability of the three-input majority gate minus 1/2 equals (3x − 4x³)/2. -/
theorem majority_output_bias_cubic_in_input_bias (x : ℝ) :
    3 * (1 / 2 + x) ^ 2 * (1 - (1 / 2 + x)) + (1 / 2 + x) ^ 3 - 1 / 2 = (3 * x - 4 * x ^ 3) / 2 := by
  ring

end SwitchingActivityAndPowerOfA
